import Mathlib

/-!
# Generator–plasma stability: source wave, linearised energy balance and input impedance of the match

A generator drives a plasma through a lossless cable and a fixed, reciprocal matching network. It is a source voltage Vs behind an impedance Zs and delivers the current Ic; Zc is the cable impedance.

The electron density n varies slowly about a steady value n₀, and uu = ln(n/n₀). Stored energy and loss power are proportional to n, with ratio tau. The absorbed power divided by its steady value is taken to second order as 1 + Sx·uu + pr·uu², so Sx is its logarithmic slope with respect to n at n₀. Energy conservation gives d(uu)/dt = (exp(−uu)·(1 + Sx·uu + pr·uu²) − 1)/tau.

The network, terminated by the load impedance zz, has chain-matrix entries m₁₁ = ma, m₁₂ = mb, m₂₁ = mc and, by reciprocity, m₂₂ = (1 + mb·mc)/ma. Circuit quantities, complex in general, are positive reals in the theorems.
-/

open Real

namespace GeneratorPlasmaStabilitySourceWaveLinearised

/-- For positive real Vs, Ic, Zs and Zc, with terminal voltage V = Vs − Zs·Ic, the forward wave (V + Zc·Ic)/(2√Zc) minus the generator reflection coefficient (Zs − Zc)/(Zs + Zc) times the backward wave (V − Zc·Ic)/(2√Zc) equals √Zc·Vs/(Zs + Zc), independent of the current. -/
theorem forward_wave_minus_rereflected_wave_eq_source_wave (Zs Zc Vs Ic : ℝ) (hZs : 0 < Zs) (hZc : 0 < Zc) (hVs : 0 < Vs) (hIc : 0 < Ic) :
    (Vs - Zs * Ic + Zc * Ic) / (2 * √Zc) - (Zs - Zc) / (Zs + Zc) * (Vs - Zs * Ic - Zc * Ic) / (2 * √Zc) = √Zc * Vs / (Zs + Zc) := by
  field_simp
  rw [Real.sq_sqrt (by positivity)]
  ring

/-- For tau > 0, the derivative of the right side of the energy balance with respect to uu, at the operating point uu = 0, is (Sx − 1)/tau. -/
theorem linearised_energy_balance_rate (pr Sx tau : ℝ) (htau : 0 < tau) :
    deriv (fun uu ↦ (exp (-uu) * (1 + Sx * uu + pr * uu ^ 2) - 1) / tau) 0 = (Sx - 1) / tau := by
  have hder : HasDerivAt (fun uu ↦ (exp (-uu) * (1 + Sx * uu + pr * uu ^ 2) - 1) / tau) _ 0 :=
    (((hasDerivAt_id' _).fun_neg.exp.fun_mul ((((hasDerivAt_id' _).const_mul Sx).const_add 1).fun_add (((hasDerivAt_id' _).fun_pow 2).const_mul pr))).sub_const 1).div_const tau
  rw [hder.deriv]
  simp
  ring

/-- For a chain matrix with positive real entries and determinant 1, and a positive real load zz, the input impedance (m₁₁·zz + m₁₂)/(m₂₁·zz + m₂₂) has the derivative 1/(m₂₁·zz + m₂₂)² with respect to zz. -/
theorem input_impedance_derivative_wrt_load (ma mb mc zz : ℝ) (hma : 0 < ma) (hmb : 0 < mb) (hmc : 0 < mc) (hzz : 0 < zz) :
    deriv (fun zz ↦ (ma * zz + mb) / (mc * zz + (1 + mb * mc) / ma)) zz = 1 / (mc * zz + (1 + mb * mc) / ma) ^ 2 := by
  have hder : HasDerivAt (fun zz ↦ (ma * zz + mb) / (mc * zz + (1 + mb * mc) / ma)) _ zz :=
    (((hasDerivAt_id' _).const_mul ma).add_const mb).fun_div (((hasDerivAt_id' _).const_mul mc).add_const ((1 + mb * mc) / ma)) (by positivity)
  rw [hder.deriv]
  field_simp
  ring

end GeneratorPlasmaStabilitySourceWaveLinearised
